import Mathlib

/-!
# Edge values of the zinc profile in an Al-rich lamella behind a moving grain boundary

A flat grain boundary sweeps through an Al-Zn solid solution at constant velocity vel and leaves alternating Al-rich and Zn-rich lamellae. Zn diffuses only along the boundary, in a steady state. The atomic fraction of Zn is cpar in the parent solution and cedge at both edges of an Al-rich lamella. The thickness of this one lamella is thick, and kap is the product of segregation ratio, boundary thickness and boundary diffusion coefficient.

With y measured across the lamella from its middle and C = vel·thick²/kap, Cahn's profile of the Zn fraction is c(y) = cpar − (cpar − cedge)·cosh(√C·y/thick)/cosh(√C/2). The theorems evaluate this profile at the two edges.
-/

open Real

namespace EdgeValuesOfTheZincProfile

/-- At the edge y = thick/2 of the Al-rich lamella, Cahn's profile gives the Zn fraction cedge. -/
theorem zn_profile_at_positive_edge (thick kap vel cpar cedge : ℝ) (hthick : 0 < thick) (hkap : 0 < kap) (hvel : 0 < vel)
    (hcpar : 0 < cpar) (hcedge : 0 < cedge) :
    cpar - (cpar - cedge) * cosh (√(vel * thick ^ 2 / kap) * (thick / 2) / thick) / cosh (√(vel * thick ^ 2 / kap) / 2) = cedge := by
  field_simp
  ring

/-- At the opposite edge, y = −thick/2, Cahn's profile also gives the Zn fraction cedge. -/
theorem zn_profile_at_negative_edge (thick kap vel cpar cedge : ℝ) (hthick : 0 < thick) (hkap : 0 < kap) (hvel : 0 < vel)
    (hcpar : 0 < cpar) (hcedge : 0 < cedge) :
    cpar - (cpar - cedge) * cosh (√(vel * thick ^ 2 / kap) * ((-thick) / 2) / thick) / cosh (√(vel * thick ^ 2 / kap) / 2) = cedge := by
  simp only [Real.sinh_eq, Real.cosh_eq, Real.tanh_eq_sinh_div_cosh]
  field_simp
  ring

end EdgeValuesOfTheZincProfile
